import Mathlib

/-!
# Shot noise and conductance of a metal–silicon junction

Electrons cross the barrier between a metal contact and n-type silicon in two opposed, independent Poisson streams at fixed temperature T. The stream from metal to semiconductor carries the constant current js. The opposite stream carries js·exp(q1·x/th), where x is the junction voltage, q1 the elementary charge and th = kT the thermal energy, with k the Boltzmann constant. The net current I is the second stream minus the first.

The reduced voltage is v = q1·x/th, so exp v − 1 is I/js, and exp v − 1 + 2 is the sum of the two streams divided by js. The one-sided low-frequency noise density of the current is taken as S = 2·q1·(I + 2·js), and g = dI/dx is the differential conductance.
-/

open Real

namespace ShotNoiseAndConductanceOfA

/-- The derivative of the net current with respect to the junction voltage, taken at zero voltage, is q1·js/th. -/
theorem zero_bias_conductance (q1 js th : ℝ) (hq1 : 0 < q1) (hjs : 0 < js) (hth : 0 < th) :
    deriv (fun x ↦ js * (exp (q1 * x / th) - 1)) 0 = q1 * js / th := by
  have hder : HasDerivAt (fun x ↦ js * (exp (q1 * x / th) - 1)) _ 0 :=
    ((((hasDerivAt_id' _).const_mul q1).div_const th).exp.sub_const 1).const_mul js
  rw [hder.deriv]
  simp
  ring

/-- Under forward bias, the ratio S/(4kTg), written in the reduced voltage v, equals (1 + exp(−v))/2. -/
theorem noise_to_conductance_ratio_forward_bias (v : ℝ) (hv : 0 < v) (hne : 2 * deriv (fun v ↦ exp v - 1) v ≠ 0) :
    (exp v - 1 + 2) / (2 * deriv (fun v ↦ exp v - 1) v) = (1 + exp (-v)) / 2 := by
  have hder : HasDerivAt (fun v ↦ exp v - 1) _ v :=
    (hasDerivAt_id' _).exp.sub_const 1
  rw [hder.deriv]
  simp only [Real.exp_add, Real.exp_sub, Real.exp_neg]
  field_simp
  ring

end ShotNoiseAndConductanceOfA
